import Mathlib

/-!
# Cubic coefficients of the Brillouin function and its inverse

A magnetic material contains identical localised moments of spin sp > 0, each with 2sp + 1 levels s = −sp, …, sp. Each moment feels the applied field and a molecular field proportional to the reduced magnetisation m, which is the magnetisation divided by its value with all moments aligned. Level s has the Boltzmann weight exp(y·s/sp), where y is the energy of a fully aligned moment in the total field, taken with positive sign and divided by k_B·T. Then m is the Brillouin function of y. For small y it reads m = p·y − q·y³ + …, with p = (sp + 1)/(3sp), and its inverse is y = m/p + (q/p⁴)·m³ + …. Averages ⟨s²⟩ and ⟨s⁴⟩ are taken over the equally weighted levels.
-/

open Real

namespace CubicCoefficientsOfTheBrillouinFunction

/-- With ⟨s²⟩ = sp(sp + 1)/3 and ⟨s⁴⟩ = sp(sp + 1)(3sp² + 3sp − 1)/15, the coefficient of y³ in m, (⟨s⁴⟩ − 3⟨s²⟩²)/(6sp⁴), equals −(sp + 1)(2sp² + 2sp + 1)/(90sp³). -/
theorem brillouin_cubic_coeff_from_level_averages (sp : ℝ) (hsp : 0 < sp) :
    (sp * (sp + 1) * (3 * sp ^ 2 + 3 * sp - 1) / 15 - 3 * (sp * (sp + 1) / 3) ^ 2) / (6 * sp ^ 4) = (-(sp + 1)) * (2 * sp ^ 2 + 2 * sp + 1) / (90 * sp ^ 3) := by
  field_simp
  ring

/-- With q = (sp + 1)(2sp² + 2sp + 1)/(90sp³) and p = (sp + 1)/(3sp), the coefficient q/p⁴ of m³ in y equals 9sp(2sp² + 2sp + 1)/(10(sp + 1)³). -/
theorem inverse_brillouin_cubic_coeff (sp : ℝ) (hsp : 0 < sp) :
    (sp + 1) * (2 * sp ^ 2 + 2 * sp + 1) / (90 * sp ^ 3) / ((sp + 1) / (3 * sp)) ^ 4 = 9 * sp * (2 * sp ^ 2 + 2 * sp + 1) / (10 * (sp + 1) ^ 3) := by
  field_simp
  ring

end CubicCoefficientsOfTheBrillouinFunction
